import Mathlib

/-!
# Potential step of a charged double sheet across a dielectric interface

Two linear, isotropic, uniform dielectrics with relative permittivities k1 and k2 meet at a plane, as SiO₂ and La₂O₃ do. A sheet of charge density +s lies in medium 1 at distance a from the interface, and a sheet of density −s in medium 2 at distance b. There is no other charge.

For wide sheets with no field outside the pair, the potential step is V = (s/ε₀)·L, with the length L = a/k1 + b/k2. The part of V in medium 2 divided by the part in medium 1 is rho, and t is the sheet separation a + b.

A point charge q in medium 1 has the image charge kap·q. The length ell is the mean of a and b with weights k2 and k1.

For coaxial discs of radius R, the step between the centres is sR/(2ε₀) times a bracket depending on 1/R.
-/

open Real

namespace PotentialStepOfAChargedDouble

/-- The local scaling exponent of the wide-sheet step in the distance a, ∂ln V/∂ln a, is 1/(1 + rho). -/
theorem step_exponent_distance_one (a b k1 k2 rho : ℝ) (ha : 0 < a) (hb : 0 < b) (hk1 : 0 < k1) (hk2 : 0 < k2)
    (erho : rho = b * k1 / (a * k2)) :
    a * deriv (fun a ↦ log (a / k1 + b / k2)) a = 1 / (1 + rho) := by
  subst erho
  have hder : HasDerivAt (fun a ↦ log (a / k1 + b / k2)) _ a :=
    (((hasDerivAt_id' _).div_const k1).add_const (b / k2)).log (by positivity)
  rw [hder.deriv]
  field_simp

/-- The negative of the local scaling exponent in the permittivity of medium 1, −∂ln V/∂ln k1, is 1/(1 + rho). -/
theorem neg_step_exponent_permittivity_one (a b k1 k2 rho : ℝ) (ha : 0 < a) (hb : 0 < b) (hk1 : 0 < k1) (hk2 : 0 < k2)
    (erho : rho = b * k1 / (a * k2)) :
    (-k1) * deriv (fun k1 ↦ log (a / k1 + b / k2)) k1 = 1 / (1 + rho) := by
  subst erho
  have hder : HasDerivAt (fun k1 ↦ log (a / k1 + b / k2)) _ k1 :=
    (((hasDerivAt_const _ a).fun_div (hasDerivAt_id' _) (by positivity)).add_const (b / k2)).log (by positivity)
  rw [hder.deriv]
  field_simp
  ring

/-- The local scaling exponent of the wide-sheet step in the distance b, ∂ln V/∂ln b, is rho/(1 + rho). -/
theorem step_exponent_distance_two (a b k1 k2 rho : ℝ) (ha : 0 < a) (hb : 0 < b) (hk1 : 0 < k1) (hk2 : 0 < k2)
    (erho : rho = b * k1 / (a * k2)) :
    b * deriv (fun b ↦ log (a / k1 + b / k2)) b = rho / (1 + rho) := by
  subst erho
  have hder : HasDerivAt (fun b ↦ log (a / k1 + b / k2)) _ b :=
    (((hasDerivAt_id' _).div_const k2).const_add (a / k1)).log (by positivity)
  rw [hder.deriv]
  field_simp

/-- The negative of the local scaling exponent in the permittivity of medium 2, −∂ln V/∂ln k2, is rho/(1 + rho). -/
theorem neg_step_exponent_permittivity_two (a b k1 k2 rho : ℝ) (ha : 0 < a) (hb : 0 < b) (hk1 : 0 < k1) (hk2 : 0 < k2)
    (erho : rho = b * k1 / (a * k2)) :
    (-k2) * deriv (fun k2 ↦ log (a / k1 + b / k2)) k2 = rho / (1 + rho) := by
  subst erho
  have hder : HasDerivAt (fun k2 ↦ log (a / k1 + b / k2)) _ k2 :=
    (((hasDerivAt_const _ b).fun_div (hasDerivAt_id' _) (by positivity)).const_add (a / k1)).log (by positivity)
  rw [hder.deriv]
  field_simp
  ring

/-- When the pair of sheets is shifted at fixed separation t, the derivative of ε₀V/s with respect to a is 1/k1 − 1/k2. -/
theorem step_derivative_under_rigid_shift (a k1 k2 t : ℝ) (ha : 0 < a) (hk1 : 0 < k1) (hk2 : 0 < k2) (ht : 0 < t) :
    deriv (fun a ↦ a / k1 + (t - a) / k2) a = 1 / k1 - 1 / k2 := by
  have hder : HasDerivAt (fun a ↦ a / k1 + (t - a) / k2) _ a :=
    ((hasDerivAt_id' _).div_const k1).fun_add (((hasDerivAt_id' _).const_sub t).div_const k2)
  rw [hder.deriv]
  ring

/-- The factor (1 + kap)/k1 in the interface potential of a point charge and its image, seen from medium 1, equals the factor 2/(k1 + k2) seen from medium 2. -/
theorem image_charge_potential_matching (k1 k2 kap : ℝ) (hk1 : 0 < k1) (hk2 : 0 < k2) (ekap : kap = (k1 - k2) / (k1 + k2)) :
    (1 + kap) / k1 = 2 / (k1 + k2) := by
  subst ekap
  field_simp
  ring

/-- The factor 1 − kap in the normal displacement at the interface, seen from medium 1, equals the factor 2·k2/(k1 + k2) seen from medium 2. -/
theorem image_charge_displacement_matching (k1 k2 kap : ℝ) (hk1 : 0 < k1) (hk2 : 0 < k2) (ekap : kap = (k1 - k2) / (k1 + k2)) :
    1 - kap = 2 * k2 / (k1 + k2) := by
  subst ekap
  field_simp
  ring

/-- The bracket in the step between the disc centres is zero when 1/R is set to 0. The equation is written with 1 added to both sides. -/
theorem disc_bracket_vanishes_at_zero_inverse_radius (a b k1 k2 : ℝ) (ha : 0 < a) (hb : 0 < b) (hk1 : 0 < k1) (hk2 : 0 < k2) :
    1 / k1 + 1 / k2 + (k1 - k2) / (k1 + k2) * ((√(1 + 4 * a ^ 2 * 0 ^ 2) - 2 * a * 0) / k1 - (√(1 + 4 * b ^ 2 * 0 ^ 2) - 2 * b * 0) / k2) - 4 * (√(1 + (a + b) ^ 2 * 0 ^ 2) - (a + b) * 0) / (k1 + k2) + 1 = 1 := by
  grind

/-- The length L = ε₀V/s of the wide-sheet step equals the weighted mean distance ell times the sum of the inverse permittivities. -/
theorem wide_sheet_step_from_weighted_mean_distance (a b k1 k2 L ell : ℝ) (ha : 0 < a) (hb : 0 < b) (hk1 : 0 < k1) (hk2 : 0 < k2)
    (eL : L = a / k1 + b / k2) (eell : ell = (k2 * a + k1 * b) / (k1 + k2)) :
    ell * (1 / k1 + 1 / k2) = L := by
  subst eell eL
  field_simp
  ring

end PotentialStepOfAChargedDouble
